import Mathlib

/-!
# Critical charge of a single-electron turnstile

A chain of 2n equal tunnel junctions, each of capacitance c, joins two leads. A gate couples to the central island through a capacitance c/n. There are no other capacitances, the voltage sources are ideal, and the circuit is in electrostatic equilibrium before and after each tunnelling event.

Seen from one junction, the rest of the circuit acts as a capacitance x in series with a constant voltage s, which represents the sources and fixed charges. The voltage across the junction before the event is w, positive when it favours the electron's step, and g is the elementary charge. The step lowers this voltage by g/(c + x). The critical charge is the value of the junction charge c·w at which the step releases no energy; qcn is this charge divided by the elementary charge, for a junction of the turnstile.
-/

open Real

namespace CriticalChargeOfASingleElectron

/-- The energy lost by the junction and by the external capacitance, plus the work of the series voltage s, equals g/c times the excess of the junction charge c·w over g/(2(1 + x/c)). The voltage s drops out of the result. -/
theorem released_energy_eq_charge_excess_over_critical (c x w s g : ℝ) (hc : 0 < c) (hx : 0 < x) (hw : 0 < w) (hs : 0 < s) (hg : 0 < g) :
    c * (w ^ 2 - (w - g / (c + x)) ^ 2) / 2 + x * ((w - s) ^ 2 - (w - g / (c + x) - s) ^ 2) / 2 + s * x * g / (c + x) = g / c * (c * w - g / (2 * (1 + x / c))) := by
  field_simp
  ring

/-- A series connection of n − 1 junctions of capacitance c and one capacitance 2c/n has the total capacitance 2c/(3n − 2). -/
theorem turnstile_external_capacitance (c n : ℝ) (hc : 0 < c) (hn : 0 < n) (hne : (n - 1) / c + 1 / (2 * c / n) ≠ 0)
    (hne1 : 3 * n - 2 ≠ 0) :
    1 / ((n - 1) / c + 1 / (2 * c / n)) = 2 * c / (3 * n - 2) := by
  field_simp
  ring

/-- With an external capacitance of 2/(3n − 2) times the junction capacitance, the critical charge is (3n − 2)/(6n) elementary charges. -/
theorem turnstile_critical_charge (n qcn : ℝ) (hn : 0 < n) (hne : 2 * (1 + 2 / (3 * n - 2)) ≠ 0) (hne1 : 3 * n - 2 ≠ 0)
    (eqcn : qcn = 1 / (2 * (1 + 2 / (3 * n - 2)))) :
    qcn = (3 * n - 2) / (6 * n) := by
  subst eqcn
  field_simp
  ring

/-- The critical charge of a turnstile junction differs from one sixth of the elementary charge by (n − 1)/(3n) elementary charges. -/
theorem critical_charge_excess_over_one_sixth (n qcn : ℝ) (hn : 0 < n) (hne : 2 * (1 + 2 / (3 * n - 2)) ≠ 0) (hne1 : 3 * n - 2 ≠ 0)
    (eqcn : qcn = 1 / (2 * (1 + 2 / (3 * n - 2)))) :
    qcn - 1 / 6 = (n - 1) / (3 * n) := by
  subst eqcn
  field_simp
  ring

end CriticalChargeOfASingleElectron
